import Mathlib

/-!
# Trial fields around a non-conducting disc in a conducting sheet

A rectangular sheet of width W and length L between its two contacts has uniform, ohmic sheet conductance, except in a disc of radius a that does not conduct. No current crosses the sides of the sheet or the rim of the disc. Without the disc, the field has the uniform magnitude E0 and points from contact to contact. An auxiliary circle of radius b > a, concentric with the disc, lies inside the sheet. In the ring between rim and circle, two trial potentials are used, −E0 (r + a²/r) cos t / (1 + s) and the same with 1 − s in place of 1 + s. Here r is the distance from the disc centre, t the angle from the direction of the undisturbed field, and s = a²/b². The first potential is measured from the undisturbed value at the disc centre. The symbol x stands for 2πa²/(W L), twice the blocked area fraction.
-/

open Real

namespace TrialFieldsAroundANonConducting

/-- On the auxiliary circle, r = b, the trial potential with 1 + s equals the undisturbed potential −E0 b cos t. -/
theorem trial_potential_eq_undisturbed_on_circle (t a b E0 : ℝ) (ht : 0 < t) (ha : 0 < a) (hb : 0 < b) (hE0 : 0 < E0) :
    (-E0) * (b + a ^ 2 / b) * cos t / (1 + a ^ 2 / b ^ 2) = (-E0) * b * cos t := by
  field_simp

/-- The radial derivative of the trial potential with 1 + s is zero at the rim of the disc, r = a. -/
theorem trial_potential_radial_deriv_zero_at_rim (t a b E0 : ℝ) (ht : 0 < t) (ha : 0 < a) (hb : 0 < b) (hE0 : 0 < E0) :
    deriv (fun r ↦ (-E0) * (r + a ^ 2 / r) * cos t / (1 + a ^ 2 / b ^ 2)) a = 0 := by
  have hder : HasDerivAt (fun r ↦ (-E0) * (r + a ^ 2 / r) * cos t / (1 + a ^ 2 / b ^ 2)) _ a :=
    ((((hasDerivAt_id' _).fun_add ((hasDerivAt_const _ (a ^ 2)).fun_div (hasDerivAt_id' _) (by positivity))).const_mul (-E0)).mul_const (cos t)).div_const (1 + a ^ 2 / b ^ 2)
  rw [hder.deriv]
  field_simp
  ring

/-- On the auxiliary circle, r = b, the radial field of the trial potential with 1 − s equals the radial component E0 cos t of the undisturbed field. The radii a and b are taken to differ. -/
theorem trial_radial_field_eq_undisturbed_on_circle (t a b E0 : ℝ) (ht : 0 < t) (ha : 0 < a) (hb : 0 < b) (hE0 : 0 < E0)
    (hne : 1 - a ^ 2 / b ^ 2 ≠ 0) :
    -deriv (fun r ↦ (-E0) * (r + a ^ 2 / r) * cos t / (1 - a ^ 2 / b ^ 2)) b = E0 * cos t := by
  have hder : HasDerivAt (fun r ↦ (-E0) * (r + a ^ 2 / r) * cos t / (1 - a ^ 2 / b ^ 2)) _ b :=
    ((((hasDerivAt_id' _).fun_add ((hasDerivAt_const _ (a ^ 2)).fun_div (hasDerivAt_id' _) (by positivity))).const_mul (-E0)).mul_const (cos t)).div_const (1 - a ^ 2 / b ^ 2)
  rw [hder.deriv]
  grind

/-- Divided by the sheet conductance and E0², the power terms for the trial potential with 1 + s are W L − πb² outside the circle and πb² (1 − s)/(1 + s) in the ring. Their sum is W L − 2πa²/(1 + s). -/
theorem outer_and_ring_power_terms_sum (a b W L s : ℝ) (ha : 0 < a) (hb : 0 < b) (hW : 0 < W) (hL : 0 < L)
    (es : s = a ^ 2 / b ^ 2) :
    W * L - π * b ^ 2 + π * b ^ 2 * (1 - s) / (1 + s) = W * L - 2 * π * a ^ 2 / (1 + s) := by
  subst es
  field_simp
  ring

/-- If the conductance with the disc is 1/(1 + x/(1 − s)) of the conductance without it, the relative drop is x/(1 − s + x). -/
theorem relative_drop_of_conductance_ratio (a b x s : ℝ) (ha : 0 < a) (hb : 0 < b) (hx : 0 < x) (hne : 1 + x / (1 - s) ≠ 0)
    (hne1 : 1 - s ≠ 0) (hne2 : 1 - s + x ≠ 0) (es : s = a ^ 2 / b ^ 2) :
    1 - 1 / (1 + x / (1 - s)) = x / (1 - s + x) := by
  subst es
  grind

end TrialFieldsAroundANonConducting
